import Mathlib

/-!
# Elastic energy and preferred period of surface stress stripes

Two surface phases A and B form straight, periodic stripes on a linear, isotropic elastic solid in plane strain, with Young's modulus Ym and Poisson ratio nu. L is the stripe period, th the area fraction of phase A, and fs the surface stress of A minus that of B, taken positive. The surface stress is independent of strain and, for sharp boundaries, is expanded in cosine harmonics numbered by m.

The boundary energy per unit length, without elastic relaxation, is b, also taken positive. The coefficient kap = (1 − nu²)/(π·Ym) multiplies fs² to give the elastic energy scale per unit length. With a short cutoff length a for the elastic energy, the period of lowest energy at fixed th is π·a·exp(1 + b/(kap·fs²))/sin(π·th).
-/

open Real

namespace ElasticEnergyAndPreferredPeriodOf

/-- For a harmonic with wavenumber k = 2πm/L and surface stress amplitude τ = 2·fs·sin(πm·th)/(πm), the elastic energy gain per area (1 − nu²)·k·τ²/(2·Ym) equals 4·C·sin²(πm·th)/(m·L). Here C = (1 − nu²)·fs²/(π·Ym). -/
theorem harmonic_elastic_energy_gain_eq (Ym nu m L fs th : ℝ) (hYm : 0 < Ym) (hnu : 0 < nu) (hm : 0 < m) (hL : 0 < L)
    (hfs : 0 < fs) (hth : 0 < th) :
    (1 - nu ^ 2) * (2 * π * m / L) * (2 * fs * sin (π * m * th) / (π * m)) ^ 2 / (2 * Ym) = 4 * ((1 - nu ^ 2) * fs ^ 2 / (π * Ym)) * (sin (π * m * th)) ^ 2 / (m * L) := by
  field_simp
  ring

/-- For the exponent 1 + b/(kap·fs²) in the preferred period, fs times the derivative with respect to fs is −2b/(kap·fs²), with b and kap held fixed. -/
theorem period_exponent_sensitivity_to_stress_jump (b fs kap : ℝ) (hb : 0 < b) (hfs : 0 < fs) (hkap : 0 < kap) :
    fs * deriv (fun fs ↦ 1 + b / (kap * fs ^ 2)) fs = (-2) * b / (kap * fs ^ 2) := by
  have hder : HasDerivAt (fun fs ↦ 1 + b / (kap * fs ^ 2)) _ fs :=
    ((hasDerivAt_const _ b).fun_div (((hasDerivAt_id' _).fun_pow 2).const_mul kap) (by positivity)).const_add 1
  rw [hder.deriv]
  field_simp
  ring

end ElasticEnergyAndPreferredPeriodOf
